import Mathlib

/-!
# Total pressure over a subliming compound AB

A solid compound AB sublimes at fixed temperature T by AB(s) ⇌ A(g) + ½ B₂(g). The solid has fixed composition and is the only condensed phase, and its chemical potential depends on T alone. The vapour is an ideal mixture of A atoms and B₂ molecules in equilibrium with the solid. All pressures are divided by the standard pressure: g is the partial pressure of A, and x is that of B₂. The equilibrium constant is q = g·√x = exp(−ΔG°/(kT)), where ΔG° is the standard Gibbs energy of the reaction per formula unit and k is the Boltzmann constant. The total pressure along the coexistence curve is therefore x + q/√x as a function of x, or g + q²/g² as a function of g.
-/

open Real

namespace TotalPressureOverASublimingCompound

/-- The derivative of the total pressure x + q/√x with respect to the B₂ pressure x, at constant q, is 1 − (q/2)/(√x)³. -/
theorem deriv_total_pressure_wrt_b2_pressure (x q : ℝ) (hx : 0 < x) (hq : 0 < q) :
    deriv (fun x ↦ x + q / √x) x = 1 - q / 2 * (1 / (√x) ^ 3) := by
  have hder : HasDerivAt (fun x ↦ x + q / √x) _ x :=
    (hasDerivAt_id' _).fun_add ((hasDerivAt_const _ q).fun_div ((hasDerivAt_id' _).sqrt (by positivity)) (by positivity))
  rw [hder.deriv]
  ring

/-- The derivative of the total pressure g + q²/g² with respect to the A pressure g, at constant q, is (g − 2q²/g²)/g. This is the A pressure minus twice the B₂ pressure q²/g², divided by the A pressure. -/
theorem deriv_total_pressure_wrt_a_pressure (q g : ℝ) (hq : 0 < q) (hg : 0 < g) :
    deriv (fun g ↦ g + q ^ 2 / g ^ 2) g = (g - 2 * q ^ 2 / g ^ 2) / g := by
  have hder : HasDerivAt (fun g ↦ g + q ^ 2 / g ^ 2) _ g :=
    (hasDerivAt_id' _).fun_add ((hasDerivAt_const _ (q ^ 2)).fun_div ((hasDerivAt_id' _).fun_pow 2) (by positivity))
  rw [hder.deriv]
  field_simp
  ring

end TotalPressureOverASublimingCompound
